import Mathlib

/-!
# Meyer capacitances and terminal charges of an n-channel transistor

An n-channel transistor has a channel inverted at both ends, a constant threshold voltage V_T and a constant depletion charge. Electrons move by drift with constant mobility, none pass through the body, and the channel keeps its steady-state profile at each instant.

The overdrives at the source and drain ends are a = V_GS − V_T and b = V_GD − V_T. Charges and capacitances are divided by the total oxide capacitance C₀ (width × length × oxide capacitance per area). On this scale, QGn is the gate charge without its constant part. QSn and QDn are the source and drain shares of the channel charge, weighted by 1 − y/L and y/L, where y is the distance from the source and L the channel length. The Meyer gate-drain capacitance is cgd = ∂QGn/∂b at fixed a; the gate-source one is ∂QGn/∂a at fixed b.
-/

open Real

namespace MeyerCapacitancesAndTerminalChargesOf

/-- The derivative of the scaled gate charge with respect to the drain-end overdrive b, at fixed a, is the Meyer gate-drain capacitance 2/3 · (1 − a²/(a + b)²). -/
theorem deriv_gate_charge_eq_gate_drain_capacitance (a b cgd : ℝ) (ha : 0 < a) (hb : 0 < b) (ecgd : cgd = 2 / 3 * (1 - a ^ 2 / (a + b) ^ 2)) :
    deriv (fun b ↦ 2 / 3 * (a ^ 2 + a * b + b ^ 2) / (a + b)) b = cgd := by
  subst ecgd
  have hder : HasDerivAt (fun b ↦ 2 / 3 * (a ^ 2 + a * b + b ^ 2) / (a + b)) _ b :=
    (((((hasDerivAt_id' _).const_mul a).const_add (a ^ 2)).fun_add ((hasDerivAt_id' _).fun_pow 2)).const_mul (2 / 3)).fun_div ((hasDerivAt_id' _).const_add a) (by positivity)
  rw [hder.deriv]
  field_simp
  ring

/-- The derivative of the scaled Meyer gate-drain capacitance with respect to the source-end overdrive a, at fixed b, is −4ab/(3(a + b)³). -/
theorem deriv_gate_drain_capacitance_wrt_source_overdrive (a b : ℝ) (ha : 0 < a) (hb : 0 < b) :
    deriv (fun a ↦ 2 / 3 * (1 - a ^ 2 / (a + b) ^ 2)) a = (-4) / 3 * a * b / (a + b) ^ 3 := by
  have hder : HasDerivAt (fun a ↦ 2 / 3 * (1 - a ^ 2 / (a + b) ^ 2)) _ a :=
    ((((hasDerivAt_id' _).fun_pow 2).fun_div (((hasDerivAt_id' _).add_const b).fun_pow 2) (by positivity)).const_sub 1).const_mul (2 / 3)
  rw [hder.deriv]
  field_simp
  ring

/-- The derivative of the scaled Meyer gate-source capacitance with respect to the drain-end overdrive b, at fixed a, is −4ab/(3(a + b)³). -/
theorem deriv_gate_source_capacitance_wrt_drain_overdrive (a b : ℝ) (ha : 0 < a) (hb : 0 < b) :
    deriv (fun b ↦ 2 / 3 * (1 - b ^ 2 / (a + b) ^ 2)) b = (-4) / 3 * a * b / (a + b) ^ 3 := by
  have hder : HasDerivAt (fun b ↦ 2 / 3 * (1 - b ^ 2 / (a + b) ^ 2)) _ b :=
    ((((hasDerivAt_id' _).fun_pow 2).fun_div (((hasDerivAt_id' _).const_add a).fun_pow 2) (by positivity)).const_sub 1).const_mul (2 / 3)
  rw [hder.deriv]
  field_simp
  ring

/-- The given expressions for the scaled gate, drain and source charges add up to zero for all positive overdrives a and b. -/
theorem gate_drain_source_charges_sum_to_zero (a b QDn QGn QSn : ℝ) (ha : 0 < a) (hb : 0 < b)
    (eQDn : QDn = (-2) / 15 * (3 * b ^ 3 + 6 * a * b ^ 2 + 4 * a ^ 2 * b + 2 * a ^ 3) / (a + b) ^ 2)
    (eQGn : QGn = 2 / 3 * (a ^ 2 + a * b + b ^ 2) / (a + b))
    (eQSn : QSn = (-2) / 15 * (3 * a ^ 3 + 6 * a ^ 2 * b + 4 * a * b ^ 2 + 2 * b ^ 3) / (a + b) ^ 2) :
    QGn + QDn + QSn = 0 := by
  subst eQSn eQGn eQDn
  field_simp
  ring

end MeyerCapacitancesAndTerminalChargesOf
